import Mathlib

/-!
# Ambipolar diffusion and ionisation in a discharge column

In a steady, quasineutral cylindrical discharge, electrons and singly charged positive ions share the density n and move radially by drift and diffusion. The derivative of n with respect to the distance from the axis is g, taken positive in the theorems. The mobilities of ions and electrons are mui and mue, their diffusion coefficients Di and De, and Er is the radial electric field.

T is the electron temperature and s the ion temperature, both in energy units. The electrons are Maxwellian and ionise atoms in single collisions, with a cross-section that rises linearly from the threshold energy U. For mui much smaller than mue, the Einstein relations make the ambipolar diffusion coefficient proportional to T + s at fixed gas density. The ratio of ionisation rate coefficient to ambipolar diffusion coefficient is then √T (U + 2T) exp(−U/T)/(T + s), up to a constant factor.
-/

open Real

namespace AmbipolarDiffusionAndIonisationInA

/-- If the radial field is (Di − De)g/((mui + mue)n), the radial drift-diffusion fluxes of ions and electrons are equal. -/
theorem ion_flux_eq_electron_flux_of_ambipolar_field (n g mui mue Di De Er : ℝ) (hn : 0 < n) (hg : 0 < g) (hmui : 0 < mui) (hmue : 0 < mue)
    (hDi : 0 < Di) (hDe : 0 < De) (eEr : Er = (Di - De) * g / ((mui + mue) * n)) :
    n * mui * Er - Di * g = (-n) * mue * Er - De * g := by
  subst eEr
  field_simp
  ring

/-- In the same field, the ion flux is −g times the ambipolar diffusion coefficient (mui De + mue Di)/(mui + mue). -/
theorem ion_flux_eq_ambipolar_diffusion_flux (n g mui mue Di De Er : ℝ) (hn : 0 < n) (hg : 0 < g) (hmui : 0 < mui) (hmue : 0 < mue)
    (hDi : 0 < Di) (hDe : 0 < De) (eEr : Er = (Di - De) * g / ((mui + mue) * n)) :
    n * mui * Er - Di * g = (-(mui * De + mue * Di)) / (mui + mue) * g := by
  subst eEr
  field_simp
  ring

/-- The logarithmic slope of √T (U + 2T) exp(−U/T)/(T + s) with respect to the electron temperature T, at fixed U and s, is 1/2 + 2T/(U + 2T) + U/T − T/(T + s). -/
theorem log_slope_of_ionisation_diffusion_ratio (T U s : ℝ) (hT : 0 < T) (hU : 0 < U) (hs : 0 < s) :
    T * deriv (fun T ↦ log (√T * (U + 2 * T) * exp ((-U) / T) / (T + s))) T = 1 / 2 + 2 * T / (U + 2 * T) + U / T - T / (T + s) := by
  have hder : HasDerivAt (fun T ↦ log (√T * (U + 2 * T) * exp ((-U) / T) / (T + s))) _ T :=
    (((((hasDerivAt_id' _).sqrt (by positivity)).fun_mul (((hasDerivAt_id' _).const_mul 2).const_add U)).fun_mul ((hasDerivAt_const _ (-U)).fun_div (hasDerivAt_id' _) (by positivity)).exp).fun_div ((hasDerivAt_id' _).add_const s) (by positivity)).log (by positivity)
  rw [hder.deriv]
  field_simp
  rw [Real.sq_sqrt (by positivity)]
  ring

end AmbipolarDiffusionAndIonisationInA
